import Mathlib

/-!
# One electron bound by two unequal nuclei: second moment of the nuclear charge and 1s detuning

One nonrelativistic electron is bound by fixed nuclei A and B with charges Z_A < Z_B, a distance R apart. In atomic units, with Z = Z_A + Z_B, lengths are measured in 1/Z and energies in Z². The symbol x = ZR is the scaled separation and g = (Z_B − Z_A)/Z is the charge asymmetry; both are positive. The scaled charges are ζ_A = (1 − g)/2 and ζ_B = (1 + g)/2. The centre of charge lies at distance (1 + g)x/2 from A and (1 − g)x/2 from B. At small separation, the second moment of the charges about this point sets the strength of the leading perturbation of the united atom. At infinite separation, the 1s level on a nucleus of scaled charge ζ has the hydrogen-like binding energy ζ²/2.
-/

open Real

namespace OneElectronBoundByTwoUnequal

/-- The sum of each scaled nuclear charge times its squared distance from the centre of charge equals (1 − g)(1 + g)x²/4, which is ζ_A ζ_B x². -/
theorem second_moment_about_centre_of_charge (x g : ℝ) (hx : 0 < x) (hg : 0 < g) :
    (1 - g) / 2 * ((1 + g) * x / 2) ^ 2 + (1 + g) / 2 * ((1 - g) * x / 2) ^ 2 = (1 - g) * (1 + g) * x ^ 2 / 4 := by
  ring

/-- The scaled 1s binding energy on the isolated nucleus B, ζ_B²/2, exceeds that on the isolated nucleus A, ζ_A²/2, by g/2. -/
theorem isolated_1s_detuning_eq_half_asymmetry (g : ℝ) (hg : 0 < g) :
    ((1 + g) / 2) ^ 2 / 2 - ((1 - g) / 2) ^ 2 / 2 = g / 2 := by
  ring

end OneElectronBoundByTwoUnequal
